import Mathlib

/-!
# Ripple of a path collective variable on a straight, equidistant path: two derivatives

The path collective variable s is the mean node label with weights exp(−λR²), R being the Euclidean distance to a node. The nodes form a straight, effectively infinite chain with spacing d; u is the position along it in spacings, and a = λd². To first order in exp(−π²/a) ≪ 1, ds/du ≈ 1 − ε·cos(2πu), with ripple amplitude ε = (4π²/a)·exp(−π²/a). The free energy along s, evaluated at s(u), is the free energy along u plus k_BT·ln(ds/du). Along u, a model barrier (E_b/2)(1 − cos(2πu/N)) spanning N node intervals is assumed. The theorems take these formulas as given and differentiate them.

In the first theorem, b is the parameter a. In the second, b is the thermal energy k_BT, w is the barrier height E_b, n is N (treated as real), and p is ε.
-/

open Real

namespace RippleOfAPathCollectiveVariable

/-- For b = λd² > 0, the logarithm of the first-order slope ripple amplitude ε = (4π²/b)·exp(−π²/b) has the derivative (π² − b)/b² with respect to b. -/
theorem deriv_log_slope_ripple_amplitude (b : ℝ) (hb : 0 < b) :
    deriv (fun b ↦ log (4 * π ^ 2 * exp ((-π ^ 2) / b) / b)) b = (π ^ 2 - b) / b ^ 2 := by
  have hder : HasDerivAt (fun b ↦ log (4 * π ^ 2 * exp ((-π ^ 2) / b) / b)) _ b :=
    ((((hasDerivAt_const _ (-π ^ 2)).fun_div (hasDerivAt_id' _) (by positivity)).exp.const_mul (4 * π ^ 2)).fun_div (hasDerivAt_id' _) (by positivity)).log (by positivity)
  rw [hder.deriv]
  field_simp
  ring

/-- For positive b, w, n and p, the model barrier plus the ripple term, (w/2)(1 − cos(2πu/n)) + b·ln(1 − p·cos(2πu)), has the derivative (πw/n)·sin(2πu/n) + 2πbp·sin(2πu)/(1 − p·cos(2πu)) with respect to u. This holds wherever the first-order slope 1 − p·cos(2πu) is nonzero. -/
theorem deriv_model_free_energy_with_ripple (u b w n p : ℝ) (hb : 0 < b) (hw : 0 < w) (hn : 0 < n) (hp : 0 < p)
    (hne : 1 - p * cos (2 * π * u) ≠ 0) :
    deriv (fun u ↦ w / 2 * (1 - cos (2 * π * u / n)) + b * log (1 - p * cos (2 * π * u))) u = π * w / n * sin (2 * π * u / n) + 2 * π * b * p * sin (2 * π * u) / (1 - p * cos (2 * π * u)) := by
  have hder : HasDerivAt (fun u ↦ w / 2 * (1 - cos (2 * π * u / n)) + b * log (1 - p * cos (2 * π * u))) _ u :=
    (((((hasDerivAt_id' _).const_mul (2 * π)).div_const n).cos.const_sub 1).const_mul (w / 2)).fun_add ((((((hasDerivAt_id' _).const_mul (2 * π)).cos.const_mul p).const_sub 1).log hne).const_mul b)
  rw [hder.deriv]
  ring

end RippleOfAPathCollectiveVariable
